import Mathlib

/-!
# Adding empty spherical pores to a porous dielectric

Empty spherical pores are added to a uniform, linear, isotropic dielectric host of relative permittivity k in a static field. One pore has radius aa; E0 is the uniform field far from it, rr the distance from its centre and th the polar angle from the field direction. The potential is taken as −(3k/(2k+1))·E0·rr·cos th inside and −E0·rr·cos th − aa³·E0·(k−1)/(2k+1)·cos th/rr² outside.

The new pores fill the fraction f of the new total volume; p is the porosity before they are added. Each pore is assumed to respond as if alone in a uniform field equal to the mean host field. The ratio of pore field to host field is eta = 3k/(2k+1). The new relative permittivity knew is the volume-averaged displacement divided by the vacuum permittivity and the volume-averaged field.
-/

open Real

namespace AddingEmptySphericalPoresToA

/-- The given inner and outer potentials agree at the surface of the pore. -/
theorem potential_continuous_at_pore_surface (k aa E0 th : ℝ) (hk : 0 < k) (haa : 0 < aa) (hE0 : 0 < E0) (hth : 0 < th) :
    (-(3 * k / (2 * k + 1))) * E0 * aa * cos th = (-E0) * aa * cos th - aa ^ 3 * E0 * (k - 1) / (2 * k + 1) * cos th / aa ^ 2 := by
  field_simp
  ring

/-- At the pore surface, the radial derivative of the inner potential equals k times that of the outer potential. The radial component of the electric displacement is thus continuous there. -/
theorem radial_displacement_continuous_at_pore_surface (k aa E0 th : ℝ) (hk : 0 < k) (haa : 0 < aa) (hE0 : 0 < E0) (hth : 0 < th) :
    deriv (fun rr ↦ (-(3 * k / (2 * k + 1))) * E0 * rr * cos th) aa = k * deriv (fun rr ↦ (-E0) * rr * cos th - aa ^ 3 * E0 * (k - 1) / (2 * k + 1) * cos th / rr ^ 2) aa := by
  have hder1 : HasDerivAt (fun rr ↦ (-(3 * k / (2 * k + 1))) * E0 * rr * cos th) _ aa :=
    ((hasDerivAt_id' _).const_mul ((-(3 * k / (2 * k + 1))) * E0)).mul_const (cos th)
  have hder2 : HasDerivAt (fun rr ↦ (-E0) * rr * cos th - aa ^ 3 * E0 * (k - 1) / (2 * k + 1) * cos th / rr ^ 2) _ aa :=
    (((hasDerivAt_id' _).const_mul (-E0)).mul_const (cos th)).fun_sub ((hasDerivAt_const _ (aa ^ 3 * E0 * (k - 1) / (2 * k + 1) * cos th)).fun_div ((hasDerivAt_id' _).fun_pow 2) (by positivity))
  rw [hder1.deriv, hder2.deriv]
  field_simp
  ring

/-- The ratio of averages that defines the new permittivity equals k(2k + 1 − 2f(k − 1))/(2k + 1 + f(k − 1)). -/
theorem permittivity_after_adding_pores (k f eta knew : ℝ) (hk : 0 < k) (hf : 0 < f) (hne : 1 - f + f * eta ≠ 0)
    (hne1 : 2 * k + 1 + f * (k - 1) ≠ 0) (eeta : eta = 3 * k / (2 * k + 1))
    (eknew : knew = ((1 - f) * k + f * eta) / (1 - f + f * eta)) :
    knew = k * (2 * k + 1 - 2 * f * (k - 1)) / (2 * k + 1 + f * (k - 1)) := by
  subst eknew eeta
  field_simp
  ring

/-- The excess of the relative permittivity over 1 after the addition is the old excess k − 1 times (1 − f)/(1 + f(k − 1)/(2k + 1)). -/
theorem permittivity_excess_over_vacuum_after_adding_pores (k f eta knew : ℝ) (hk : 0 < k) (hf : 0 < f) (hne : 1 - f + f * eta ≠ 0)
    (hne1 : 1 + f * (k - 1) / (2 * k + 1) ≠ 0) (eeta : eta = 3 * k / (2 * k + 1))
    (eknew : knew = ((1 - f) * k + f * eta) / (1 - f + f * eta)) :
    knew - 1 = (k - 1) * (1 - f) / (1 + f * (k - 1) / (2 * k + 1)) := by
  subst eknew eeta
  grind

/-- When new pores fill the fraction f and the rest is old material of porosity p, the solid fraction is (1 − f)(1 − p). -/
theorem solid_fraction_after_adding_pores (f p : ℝ) (hf : 0 < f) (hp : 0 < p) :
    1 - (f + (1 - f) * p) = (1 - f) * (1 - p) := by
  ring

end AddingEmptySphericalPoresToA
